import Mathlib

/-!
# Energy transfer from ions to film atoms and the threshold bias for displacement

Ions strike a film whose surface is at potential −U, where U is the bias. The plasma is at potential P, and both potentials are measured from the grounded wall. An ion of charge q leaves the plasma at rest and crosses a static sheath without collisions, arriving with energy q(P + U). Its n identical atoms, each of mass m, share this energy equally and strike independently, their binding ignored. Each makes one elastic, nonrelativistic collision, without earlier loss, with a free film atom of mass M at rest. The projectile atom's incoming speed is u, and th is the angle between its incoming direction and the film atom's recoil. Displacing a film atom requires an energy transfer of at least Ed. The factor 4mM/(m + M)² is written γ in the comments.
-/

open Real

namespace EnergyTransferFromIonsToFilm

/-- With the projectile's final momentum fixed by momentum conservation, the recoil speed 2mu·cos(th)/(m + M) makes the final kinetic energies of projectile and film atom add up to the initial kinetic energy mu²/2. -/
theorem recoil_speed_satisfies_energy_conservation (m M u th : ℝ) (hm : 0 < m) (hM : 0 < M) (hu : 0 < u) (hth : 0 < th) :
    (m ^ 2 * u ^ 2 - 2 * m * M * u * (2 * m * u * cos th / (m + M)) * cos th + M ^ 2 * (2 * m * u * cos th / (m + M)) ^ 2) / (2 * m) + M * (2 * m * u * cos th / (m + M)) ^ 2 / 2 = m * u ^ 2 / 2 := by
  field_simp
  ring

/-- A film atom with the head-on recoil speed 2mu/(m + M) has a kinetic energy equal to γ times the projectile's initial kinetic energy mu²/2. -/
theorem head_on_recoil_energy_eq_gamma_mul_projectile_energy (m M u : ℝ) (hm : 0 < m) (hM : 0 < M) (hu : 0 < u) :
    M * (2 * m * u / (m + M)) ^ 2 / 2 = 4 * m * M / (m + M) ^ 2 * m * u ^ 2 / 2 := by
  field_simp
  ring

/-- At the bias U = n·Ed/(qγ) − P, the head-on energy transfer γq(P + U)/n from one atom of the ion equals the displacement energy Ed. -/
theorem head_on_transfer_at_threshold_bias_eq_displacement_energy (m M n Ed P q : ℝ) (hm : 0 < m) (hM : 0 < M) (hn : 0 < n) (hEd : 0 < Ed) (hP : 0 < P)
    (hq : 0 < q) :
    4 * m * M / (m + M) ^ 2 * q * (P + (n * Ed * (m + M) ^ 2 / (4 * m * M * q) - P)) / n = Ed := by
  field_simp
  ring

end EnergyTransferFromIonsToFilm
